import Mathlib

/-!
# Antisymmetric fraction and spin exchange in a shell of identical fermions

n identical fermions occupy a shell of g one-particle states, leaving k = g − n holes. Coupling one particle to the antisymmetric parent states of n − 1 particles gives a space whose antisymmetric fraction is taken as f = (1 − (n − 1)/g)/n. Here 1 is the direct term and (n − 1)/g the exchange term.

For spin-1/2 particles in LS coupling, S is the total spin, chosen equal to the spin of the grandparent (the first n − 2 particles), so the parent spin is S₀ = S ± 1/2. Spin exchange of the last two particles is 1 minus twice their singlet projector, and the singlet weight for parent spin S₀ is taken as (2S₀ + 1)/(2(2S + 1)). The theorems are algebraic consequences of these premises, with g, k and S real numbers.
-/

open Real

namespace AntisymmetricFractionAndSpinExchangeIn

/-- For g > 0 and nonzero particle number n = g − k, the antisymmetric fraction (1 − (n − 1)/g)/n equals (k + 1)/(g²(1 − k/g)). -/
theorem antisymmetric_fraction_in_terms_of_holes (g k : ℝ) (hg : 0 < g) (hne : g - k ≠ 0) (hne1 : g ^ 2 * (1 - k / g) ≠ 0) :
    (1 - (g - k - 1) / g) / (g - k) = (k + 1) / (g ^ 2 * (1 - k / g)) := by
  field_simp
  ring

/-- For g > 0 and n = g/2 + 1, a half-filled parent, the factor 1 − (n − 1)/g equals 1/2: exchange cancels half of the direct term. -/
theorem exchange_cancels_half_at_half_filled_parent (g : ℝ) (hg : 0 < g) :
    1 - (g / 2 + 1 - 1) / g = 1 / 2 := by
  field_simp
  ring

/-- For S > 0 and parent spin S + 1/2, the diagonal element of spin exchange, 1 minus twice the singlet weight, equals −1/(2S + 1). -/
theorem diagonal_spin_exchange_for_higher_parent_spin (S : ℝ) (hS : 0 < S) :
    1 - 2 * (2 * (S + 1 / 2) + 1) / (2 * (2 * S + 1)) = (-1) / (2 * S + 1) := by
  field_simp
  ring

/-- For S > 0 and parent spin S − 1/2, the diagonal element of spin exchange, 1 minus twice the singlet weight, equals +1/(2S + 1). -/
theorem diagonal_spin_exchange_for_lower_parent_spin (S : ℝ) (hS : 0 < S) :
    1 - 2 * (2 * (S - 1 / 2) + 1) / (2 * (2 * S + 1)) = 1 / (2 * S + 1) := by
  field_simp
  ring

end AntisymmetricFractionAndSpinExchangeIn
